import Mathlib

/-!
# Ion energies in a cathode fall with resonant charge exchange

Singly charged ions cross a steady, plane cathode fall whose electric field points towards the cathode and grows linearly from zero at the edge of the fall. Their sole collision is resonant charge exchange, with a constant mean free path, and each exchange leaves the new ion at rest. No ions are created by ionisation or lost in the fall, and all enter at its edge.

K is the thickness of the fall divided by the mean free path, and z is the distance from the edge divided by the thickness. Kinetic energies w are in units of the elementary charge times the fall voltage. p is the variable of the Laplace transform over w, with kernel exp(−p·w). m1 is the mean of w over the ion flux at z, including uncollided ions, in the limit of zero entry energy.
-/

open Real

namespace IonEnergiesInACathodeFall

/-- The derivative with respect to z of the integrating factor exp(K·z + p·z²) is the factor itself times K + 2·p·z, the coefficient of the transformed flux distribution in its kinetic equation. -/
theorem deriv_integrating_factor_eq_coefficient_mul_self (K p z : ℝ) (hK : 0 < K) (hp : 0 < p) (hz : 0 < z) :
    deriv (fun z ↦ exp (K * z + p * z ^ 2)) z = (K + 2 * p * z) * exp (K * z + p * z ^ 2) := by
  have hder : HasDerivAt (fun z ↦ exp (K * z + p * z ^ 2)) _ z :=
    (((hasDerivAt_id' _).const_mul K).fun_add (((hasDerivAt_id' _).fun_pow 2).const_mul p)).exp
  rw [hder.deriv]
  ring

/-- The mean reduced ion energy m1 = 2·z/K − 2·(1 − exp(−K·z))/K² satisfies the differential equation dm1/dz + K·m1 = 2·z. -/
theorem mean_ion_energy_satisfies_balance_equation (K z m1 : ℝ) (hK : 0 < K) (hz : 0 < z)
    (em1 : m1 = 2 * z / K - 2 * (1 - exp ((-K) * z)) / K ^ 2) :
    deriv (fun z ↦ 2 * z / K - 2 * (1 - exp ((-K) * z)) / K ^ 2) z + K * m1 = 2 * z := by
  subst em1
  have hder : HasDerivAt (fun z ↦ 2 * z / K - 2 * (1 - exp ((-K) * z)) / K ^ 2) _ z :=
    (((hasDerivAt_id' _).const_mul 2).div_const K).fun_sub (((((hasDerivAt_id' _).const_mul (-K)).exp.const_sub 1).const_mul 2).div_const (K ^ 2))
  rw [hder.deriv]
  field_simp
  ring

end IonEnergiesInACathodeFall
